import Mathlib

/-!
# Wurtzite elastic constants from zincblende: two sum rules

A wurtzite nitride and its zincblende phase are taken to consist of identical, regular, stress-free cation-centred tetrahedra. The static lattice energy, to second order in strain and at zero macroscopic electric field, is a sum of one term per tetrahedron, depending only on its shape.

c11, c12 and c44 are the zincblende stiffness constants on the cube axes, assumed positive in the theorems. s11, s12, s13 and s33 are stiffnesses too (not compliances), in Voigt notation with axis 3 along the hexagonal axis, cubic [111]. s13 and s33 are the wurtzite constants C₁₃ and C₃₃, which the relative shift of atomic layers leaves unchanged. s11 and s12 are the values of C₁₁ and C₁₂ before this shift is relaxed, with both tetrahedron orientations equally strained. The expressions for these four stiffnesses in terms of the cubic constants enter as hypotheses.
-/

open Real

namespace WurtziteElasticConstantsFromZincblendeTwo

/-- For the wurtzite stiffnesses s33 = (c11 + 2·c12 + 4·c44)/3 and s13 = (c11 + 2·c12 − 2·c44)/3, the sum s33 + 2·s13 equals c11 + 2·c12, three times the cubic bulk modulus. -/
theorem axial_stiffness_sum_eq_cubic_sum (c11 c12 c44 s13 s33 : ℝ) (hc11 : 0 < c11) (hc12 : 0 < c12) (hc44 : 0 < c44)
    (es13 : s13 = (c11 + 2 * c12 - 2 * c44) / 3) (es33 : s33 = (c11 + 2 * c12 + 4 * c44) / 3) :
    s33 + 2 * s13 = c11 + 2 * c12 := by
  subst es33 es13
  ring

/-- For the unrelaxed wurtzite stiffnesses s11 = (c11 + c12 + 2·c44)/2 and s12 = (c11 + 5·c12 − 2·c44)/6, together with s13 = (c11 + 2·c12 − 2·c44)/3, the sum s11 + s12 + s13 equals c11 + 2·c12. -/
theorem unrelaxed_basal_stiffness_sum_eq_cubic_sum (c11 c12 c44 s11 s12 s13 : ℝ) (hc11 : 0 < c11) (hc12 : 0 < c12) (hc44 : 0 < c44)
    (es11 : s11 = (c11 + c12 + 2 * c44) / 2) (es12 : s12 = (c11 + 5 * c12 - 2 * c44) / 6)
    (es13 : s13 = (c11 + 2 * c12 - 2 * c44) / 3) :
    s11 + s12 + s13 = c11 + 2 * c12 := by
  subst es13 es12 es11
  ring

end WurtziteElasticConstantsFromZincblendeTwo
